import Mathlib

/-!
# Fastest latching of a DRAM sense amplifier without discharge of the high bitline

Two cross-coupled NMOS transistors amplify the voltage difference w between two bitlines, each of constant capacitance Cx to ground, as their common source is pulled down. Both obey the square law with threshold Vt and gain factor b (saturation current b/2·ov²), where ov is the overdrive (gate-source voltage minus Vt); vds is the drain-source voltage. Only their drain currents act on the bitlines. The high bitline stays at Vp ≥ 2Vt, the low one is at Vp − w, and Cx·dw/dt equals the low-side current. The high-side transistor is below threshold by the margin u, so the source is at Vp − w − Vt + u. The fastest drive that keeps it off has u = 0, with the low-side transistor saturated until w = Vt and in triode afterwards. Time t starts at w = w0 < Vt; s is the time since saturation ended.
-/

open Real

namespace FastestLatchingOfADramSense

/-- The triode current b·(ov·vds − vds²/2) equals b/2·(ov² − (ov − vds)²). -/
theorem triode_current_as_difference_of_squares (b ov vds : ℝ) (hb : 0 < b) (hov : 0 < ov) (hvds : 0 < vds) :
    b * (ov * vds - vds ^ 2 / 2) = b / 2 * (ov ^ 2 - (ov - vds) ^ 2) := by
  ring

/-- With its gate at Vp and its source at Vp − w − Vt + u, the low-side transistor has overdrive w − u. -/
theorem low_side_overdrive_eq_difference_minus_margin (Vt Vp w u : ℝ) (hVt : 0 < Vt) (hVp : 0 < Vp) (hw : 0 < w) (hu : 0 < u) :
    Vp - (Vp - w - Vt + u) - Vt = w - u := by
  ring

/-- With gate at Vp, drain at Vp − w and source at Vp − w − Vt + u, the triode expression for the low-side current equals b/2·((w − u)² − (w − Vt)²). -/
theorem low_side_triode_current_in_difference_and_margin (b Vt Vp w u : ℝ) (hb : 0 < b) (hVt : 0 < Vt) (hVp : 0 < Vp) (hw : 0 < w) (hu : 0 < u) :
    b * ((Vp - (Vp - w - Vt + u) - Vt) * (Vp - w - (Vp - w - Vt + u)) - (Vp - w - (Vp - w - Vt + u)) ^ 2 / 2) = b / 2 * ((w - u) ^ 2 - (w - Vt) ^ 2) := by
  ring

/-- The growth law w(t) = w0/(1 − b·w0·t/(2Cx)) satisfies the saturation equation Cx·dw/dt = b/2·w² at positive times where its denominator is nonzero. -/
theorem growth_law_solves_saturation_equation (b Cx w0 t : ℝ) (hb : 0 < b) (hCx : 0 < Cx) (hw0 : 0 < w0) (ht : 0 < t)
    (hne : 1 - b * w0 * t / (2 * Cx) ≠ 0) :
    Cx * deriv (fun t ↦ w0 / (1 - b * w0 * t / (2 * Cx))) t = b / 2 * (w0 / (1 - b * w0 * t / (2 * Cx))) ^ 2 := by
  have hder : HasDerivAt (fun t ↦ w0 / (1 - b * w0 * t / (2 * Cx))) _ t :=
    (hasDerivAt_const _ w0).fun_div ((((hasDerivAt_id' _).const_mul (b * w0)).div_const (2 * Cx)).const_sub 1) hne
  rw [hder.deriv]
  field_simp
  ring

/-- At t = 0 the saturation growth law gives the initial difference w0. -/
theorem growth_law_starts_at_initial_difference (b Cx w0 : ℝ) (hb : 0 < b) (hCx : 0 < Cx) (hw0 : 0 < w0)
    (hne : 1 - b * w0 * 0 / (2 * Cx) ≠ 0) :
    w0 / (1 - b * w0 * 0 / (2 * Cx)) = w0 := by
  ring

/-- At the time t₁ = (2Cx/b)·(1/w0 − 1/Vt), the saturation growth law gives a bitline difference equal to Vt. -/
theorem growth_law_reaches_threshold_at_saturation_end (b Cx w0 Vt : ℝ) (hb : 0 < b) (hCx : 0 < Cx) (hw0 : 0 < w0) (hVt : 0 < Vt)
    (hne : 1 - b * w0 * (2 * Cx / b * (1 / w0 - 1 / Vt)) / (2 * Cx) ≠ 0) :
    w0 / (1 - b * w0 * (2 * Cx / b * (1 / w0 - 1 / Vt)) / (2 * Cx)) = Vt := by
  grind

/-- The time t₁ = (2Cx/b)·(1/w0 − 1/Vt) equals 1 − w0/Vt times 2Cx/(b·w0), the time at which the denominator of the growth law would vanish. -/
theorem saturation_end_time_in_terms_of_pole_time (b Cx w0 Vt : ℝ) (hb : 0 < b) (hCx : 0 < Cx) (hw0 : 0 < w0) (hVt : 0 < Vt) :
    2 * Cx / b * (1 / w0 - 1 / Vt) = 2 * Cx / (b * w0) * (1 - w0 / Vt) := by
  field_simp

/-- With w(t) given by the saturation growth law, the source voltage Vp − Vt − w(t) has time derivative −b·w(t)²/(2Cx) at positive times where the law's denominator is nonzero. -/
theorem source_slew_rate_in_saturation (b Cx w0 Vt Vp t : ℝ) (hb : 0 < b) (hCx : 0 < Cx) (hw0 : 0 < w0) (hVt : 0 < Vt)
    (hVp : 0 < Vp) (ht : 0 < t) (hne : 1 - b * w0 * t / (2 * Cx) ≠ 0) :
    deriv (fun t ↦ Vp - Vt - w0 / (1 - b * w0 * t / (2 * Cx))) t = (-b) / (2 * Cx) * (w0 / (1 - b * w0 * t / (2 * Cx))) ^ 2 := by
  have hder : HasDerivAt (fun t ↦ Vp - Vt - w0 / (1 - b * w0 * t / (2 * Cx))) _ t :=
    ((hasDerivAt_const _ w0).fun_div ((((hasDerivAt_id' _).const_mul (b * w0)).div_const (2 * Cx)).const_sub 1) hne).const_sub (Vp - Vt)
  rw [hder.deriv]
  field_simp
  ring

/-- The low-side triode current at zero margin, b/2·(w² − (w − Vt)²), equals b·Vt·(w − Vt/2). -/
theorem triode_current_at_zero_margin_linear_in_difference (b Vt w : ℝ) (hb : 0 < b) (hVt : 0 < Vt) (hw : 0 < w) :
    b / 2 * (w ^ 2 - (w - Vt) ^ 2) = b * Vt * (w - Vt / 2) := by
  ring

/-- For s > 0, the difference w(s) = Vt/2·(1 + exp(b·Vt·s/Cx)) satisfies the triode equation Cx·dw/ds = b·Vt·(w − Vt/2). -/
theorem exponential_growth_solves_triode_equation (b Cx Vt s : ℝ) (hb : 0 < b) (hCx : 0 < Cx) (hVt : 0 < Vt) (hs : 0 < s) :
    Cx * deriv (fun s ↦ Vt / 2 * (1 + exp (b * Vt * s / Cx))) s = b * Vt * (Vt / 2 * (1 + exp (b * Vt * s / Cx)) - Vt / 2) := by
  have hder : HasDerivAt (fun s ↦ Vt / 2 * (1 + exp (b * Vt * s / Cx))) _ s :=
    ((((hasDerivAt_id' _).const_mul (b * Vt)).div_const Cx).exp.const_add 1).const_mul (Vt / 2)
  rw [hder.deriv]
  field_simp
  ring

/-- At s = 0 the triode solution Vt/2·(1 + exp(b·Vt·s/Cx)) has slope b·Vt²/(2Cx), the value that the saturation equation gives at w = Vt. -/
theorem triode_initial_slope_matches_saturation_slope (b Cx Vt : ℝ) (hb : 0 < b) (hCx : 0 < Cx) (hVt : 0 < Vt) :
    deriv (fun s ↦ Vt / 2 * (1 + exp (b * Vt * s / Cx))) 0 = b * Vt ^ 2 / (2 * Cx) := by
  have hder : HasDerivAt (fun s ↦ Vt / 2 * (1 + exp (b * Vt * s / Cx))) _ 0 :=
    ((((hasDerivAt_id' _).const_mul (b * Vt)).div_const Cx).exp.const_add 1).const_mul (Vt / 2)
  rw [hder.deriv]
  simp
  ring

end FastestLatchingOfADramSense
